import Mathlib

/-!
# Elastic and polarisation energy of a cubic perovskite ferroelectric

A uniformly polarised ferroelectric oxide, a cubic perovskite above its transition, is described by an energy density in strain and polarisation, at zero macroscopic electric field. The elastic constants at fixed polarisation are c11 and c12, and u1, u2, u3 are the normal elastic strains along the cubic axes. The polarisation has components p1, p2, p3 along these axes, and pairs is the sum of the products of their squares, taken two at a time.

For a first-order transition, x is the magnitude of the polarisation along a fixed direction. The energy density has the coefficient −b at x⁴, elastic contributions included, and gs at x⁶. Ft is this energy density relative to the cubic state at the transition temperature, where the coefficient of x² is b²/(4·gs).
-/

open Real

namespace ElasticAndPolarisationEnergyOfA

/-- The elastic energy density of the normal strains in a cubic crystal is the sum of a volume part, set by the total of the three strains, and a shape part, set by their deviations from the mean. -/
theorem normal_strain_energy_eq_volume_add_shape (c11 c12 u1 u2 u3 : ℝ) (hc11 : 0 < c11) (hc12 : 0 < c12) :
    c11 * (u1 ^ 2 + u2 ^ 2 + u3 ^ 2) / 2 + c12 * (u1 * u2 + u1 * u3 + u2 * u3) = (c11 + 2 * c12) * (u1 + u2 + u3) ^ 2 / 6 + (c11 - c12) * ((u1 - (u1 + u2 + u3) / 3) ^ 2 + (u2 - (u1 + u2 + u3) / 3) ^ 2 + (u3 - (u1 + u2 + u3) / 3) ^ 2) / 2 := by
  ring

/-- The fourth power of the polarisation magnitude minus three times the sum of pairwise products of the squared components equals half the sum of the squared differences between the squared components. -/
theorem polarisation_anisotropy_eq_half_sum_sq_differences (p1 p2 p3 pairs : ℝ) (hp1 : 0 < p1) (hp2 : 0 < p2) (hp3 : 0 < p3)
    (epairs : pairs = p1 ^ 2 * p2 ^ 2 + p1 ^ 2 * p3 ^ 2 + p2 ^ 2 * p3 ^ 2) :
    (p1 ^ 2 + p2 ^ 2 + p3 ^ 2) ^ 2 - 3 * pairs = ((p1 ^ 2 - p2 ^ 2) ^ 2 + (p1 ^ 2 - p3 ^ 2) ^ 2 + (p2 ^ 2 - p3 ^ 2) ^ 2) / 2 := by
  subst epairs
  ring

/-- At the transition temperature, the energy density relative to the cubic state equals gs·x² times the square of x² − b/(2·gs). -/
theorem transition_energy_eq_sextic_factored_form (x b gs Ft : ℝ) (hx : 0 < x) (hb : 0 < b) (hgs : 0 < gs)
    (eFt : Ft = b ^ 2 / (4 * gs) * x ^ 2 - b * x ^ 4 + gs * x ^ 6) :
    Ft = gs * x ^ 2 * (x ^ 2 - b / (2 * gs)) ^ 2 := by
  subst eFt
  field_simp
  ring

end ElasticAndPolarisationEnergyOfA
